import Mathlib

/-!
# First backward Euler step of finite-element heat conduction: the geometric temperature profile

A slab with constant conductivity k and volumetric heat capacity c is heated by a constant flux at one face (node 0). One-dimensional conduction is discretised with linear elements of length h and backward Euler steps Δt. Here rs = kΔt/(ch²) is the dimensionless time step, and m is the off-diagonal entry of the element mass matrix divided by ch (1/6 for consistent mass). With assembled mass and stiffness matrices M and K, the step matrix (M + ΔtK)/(ch) has off-diagonal entries m − rs and diagonal entries 1 − 2m + 2rs, halved at node 0. For the first step from zero temperature rise, the trial rise at node j is proportional to lam^j, where lam = (2s − 1)/(2s + 1). The auxiliary parameter s satisfies rs = s² − 1/4 + m. Both theorems assume s > 0 and m > 0.
-/

open Real

namespace FirstBackwardEulerStepOfFinite

/-- The ratio lam of the trial temperature rises at neighbouring nodes satisfies (rs − m)(1 + lam²) = (1 − 2m + 2rs)·lam, the characteristic equation of the interior rows of the step matrix. -/
theorem geometric_ratio_solves_interior_equation (s m lam rs : ℝ) (hs : 0 < s) (hm : 0 < m) (elam : lam = (2 * s - 1) / (2 * s + 1))
    (ers : rs = s ^ 2 - 1 / 4 + m) :
    (rs - m) * (1 + lam ^ 2) = (1 - 2 * m + 2 * rs) * lam := by
  subst ers elam
  field_simp
  ring

/-- The heated node's row of the step matrix, applied to the geometric profile with value 1 at node 0 and lam at node 1, gives 1/2 − m + rs + (m − rs)·lam = s. -/
theorem heated_node_row_on_geometric_profile_eq_s (s m lam rs : ℝ) (hs : 0 < s) (hm : 0 < m) (elam : lam = (2 * s - 1) / (2 * s + 1))
    (ers : rs = s ^ 2 - 1 / 4 + m) :
    1 / 2 - m + rs + (m - rs) * lam = s := by
  subst ers elam
  field_simp
  ring

end FirstBackwardEulerStepOfFinite
